import Mathlib

/-!
# Transverse spin response of a spin-polarised electron gas: two algebraic steps

A two-dimensional electron gas of area A has contact repulsion Us between opposite spins, bare Zeeman splitting Zs and spin polarisation density ms = n↑ − n↓, all positive. Spin–orbit coupling is omitted and ħ = 1. The mean-field splitting is Δ = Us·ms + Zs. In the random-phase approximation, the transverse spin response at wave vector q and complex frequency z is χ₀/(1 − Us·χ₀), with χ₀(q,z) = (1/A) Σₖ aₖ/(Ωₖ − z). Here Ωₖ is the energy of the spin flip from (k,↑) to (k+q,↓), and aₖ is the initial state's occupation minus the final state's. At q = 0 and real frequency w, χ₀ = ms/(Δ − w). In the second theorem, a1 and O1 are aₖ and Ωₖ for a single transition, X and Y are the real and imaginary parts of z, and (O1 − X)² + Y² = |Ωₖ − z|².
-/

open Real

namespace TransverseSpinResponseOfASpin

/-- With χ₀ = ms/(Us·ms + Zs − w), the q = 0 response χ₀/(1 − Us·χ₀) equals ms/(Zs − w), in which only the bare splitting appears. This holds for positive frequency w wherever the denominators are nonzero. -/
theorem rpa_response_at_zero_wave_vector_has_larmor_form (ms Us Zs w : ℝ) (hms : 0 < ms) (hUs : 0 < Us) (hZs : 0 < Zs) (hw : 0 < w)
    (hne : 1 - Us * ms / (Us * ms + Zs - w) ≠ 0) (hne1 : Us * ms + Zs - w ≠ 0)
    (hne2 : Zs - w ≠ 0) :
    ms / (Us * ms + Zs - w) / (1 - Us * ms / (Us * ms + Zs - w)) = ms / (Zs - w) := by
  grind

/-- For a single spin-flip transition with aₖ > 0 and Ωₖ > 0, and a complex frequency z = X + iY ≠ Ωₖ, the static term aₖ/Ωₖ minus aₖΩₖ/|Ωₖ − z|² equals aₖ|z|²/(Ωₖ|Ωₖ − z|²) − 2X·aₖ/|Ωₖ − z|². -/
theorem static_term_minus_complex_frequency_term_decomposition (a1 O1 X Y : ℝ) (ha1 : 0 < a1) (hO1 : 0 < O1) (hne : (O1 - X) ^ 2 + Y ^ 2 ≠ 0)
    (hne1 : O1 * ((O1 - X) ^ 2 + Y ^ 2) ≠ 0) :
    a1 / O1 - a1 * O1 / ((O1 - X) ^ 2 + Y ^ 2) = a1 * (X ^ 2 + Y ^ 2) / (O1 * ((O1 - X) ^ 2 + Y ^ 2)) - 2 * X * a1 / ((O1 - X) ^ 2 + Y ^ 2) := by
  field_simp
  ring

end TransverseSpinResponseOfASpin
